import Mathlib

/-!
# Second-layer nucleation on growing WSe₂ islands: monolayer survival and error propagation

A monolayer WSe₂ island is a disc growing from zero radius by ws per deposition cycle. After ns cycles (treated as continuous) its radius is rs = ws·ns. Second-layer nuclei form on it as a Poisson process with constant, uniform rate Js per area per cycle. It remains a monolayer with probability exp(−Λ), where Λ = Bs·ns³ and Bs = π·Js·ws²/3. The median radius at first nucleation is (3·ws·ln 2/(π·Js))^(1/3).

Measured radii determine ws, and counts of islands with a second layer determine Bs, giving Js = 3·Bs/(π·ws²). The estimates of ws and Bs are taken as independent, and errors are propagated to first order. es is the standard error of ln ws and eb that of ln Bs (their relative errors). The covariance of ln ws and ln Js is then −2·es². In the theorems, log is the natural logarithm.
-/

open Real

namespace SecondLayerNucleationOnGrowingWse

/-- The monolayer probability P = exp(−π·Js·ws²·ns³/3) satisfies dP/dns = −Js·π·ws²·ns²·P, where π·ws²·ns² is the island's area. -/
theorem monolayer_probability_satisfies_rate_equation (Js ws ns : ℝ) (hJs : 0 < Js) (hws : 0 < ws) (hns : 0 < ns) :
    deriv (fun ns ↦ exp ((-π) * Js * ws ^ 2 * ns ^ 3 / 3)) ns = (-Js) * π * ws ^ 2 * ns ^ 2 * exp ((-π) * Js * ws ^ 2 * ns ^ 3 / 3) := by
  have hder : HasDerivAt (fun ns ↦ exp ((-π) * Js * ws ^ 2 * ns ^ 3 / 3)) _ ns :=
    ((((hasDerivAt_id' _).fun_pow 3).const_mul ((-π) * Js * ws ^ 2)).div_const 3).exp
  rw [hder.deriv]
  ring

/-- At ns = rs/ws, the exponent Λ = π·Js·ws²·ns³/3 of the monolayer probability equals π·Js·rs³/(3·ws). -/
theorem survival_exponent_in_terms_of_radius (Js ws rs : ℝ) (hJs : 0 < Js) (hws : 0 < ws) (hrs : 0 < rs) :
    π * Js * ws ^ 2 * (rs / ws) ^ 3 / 3 = π * Js * rs ^ 3 / (3 * ws) := by
  field_simp

/-- For Js = 3·Bs/(π·ws²), adding the relative errors es and eb in quadrature, each multiplied by the corresponding logarithmic derivative of Js, gives the relative variance eb² + 4·es². -/
theorem relative_variance_of_nucleation_rate (ws Bs es eb : ℝ) (hws : 0 < ws) (hBs : 0 < Bs) (hes : 0 < es) (heb : 0 < eb) :
    (ws * deriv (fun ws ↦ log (3 * Bs / (π * ws ^ 2))) ws) ^ 2 * es ^ 2 + (Bs * deriv (fun Bs ↦ log (3 * Bs / (π * ws ^ 2))) Bs) ^ 2 * eb ^ 2 = eb ^ 2 + 4 * es ^ 2 := by
  have hder1 : HasDerivAt (fun ws ↦ log (3 * Bs / (π * ws ^ 2))) _ ws :=
    ((hasDerivAt_const _ (3 * Bs)).fun_div (((hasDerivAt_id' _).fun_pow 2).const_mul π) (by positivity)).log (by positivity)
  have hder2 : HasDerivAt (fun Bs ↦ log (3 * Bs / (π * ws ^ 2))) _ Bs :=
    (((hasDerivAt_id' _).const_mul 3).div_const (π * ws ^ 2)).log (by positivity)
  rw [hder1.deriv, hder2.deriv]
  field_simp
  ring

/-- With var(ln ws) = es², var(ln Js) = eb² + 4·es² and cov(ln ws, ln Js) = −2·es², the expression [var(ln ws) + var(ln Js) − 2·cov(ln ws, ln Js)]/9 for the relative variance of the median radius equals es² + eb²/9. -/
theorem relative_variance_of_median_radius_with_covariance (es eb : ℝ) (hes : 0 < es) (heb : 0 < eb) :
    (es ^ 2 + (eb ^ 2 + 4 * es ^ 2) - 2 * ((-2) * es ^ 2)) / 9 = es ^ 2 + eb ^ 2 / 9 := by
  ring

/-- The relative variance es² + eb²/9 of the median radius exceeds by 4·es²/9 the value obtained when the covariance of ln ws and ln Js is omitted. -/
theorem omitting_covariance_lowers_median_radius_variance (es eb : ℝ) (hes : 0 < es) (heb : 0 < eb) :
    es ^ 2 + eb ^ 2 / 9 - (es ^ 2 + (eb ^ 2 + 4 * es ^ 2)) / 9 = 4 * es ^ 2 / 9 := by
  ring

/-- At fixed Bs, with Js = 3·Bs/(π·ws²), the derivative of ln(ws/Js) with respect to ln ws is 3. To first order, a relative change of ws thus appears threefold in the ratio ws/Js. -/
theorem log_derivative_of_advance_to_nucleation_ratio_eq_three (ws Bs : ℝ) (hws : 0 < ws) (hBs : 0 < Bs) :
    ws * deriv (fun ws ↦ log (ws / (3 * Bs / (π * ws ^ 2)))) ws = 3 := by
  have hder : HasDerivAt (fun ws ↦ log (ws / (3 * Bs / (π * ws ^ 2)))) _ ws :=
    ((hasDerivAt_id' _).fun_div ((hasDerivAt_const _ (3 * Bs)).fun_div (((hasDerivAt_id' _).fun_pow 2).const_mul π) (by positivity)) (by positivity)).log (by positivity)
  rw [hder.deriv]
  field_simp
  ring

end SecondLayerNucleationOnGrowingWse
